import Mathlib

/-!
# Compression and flow in a turbomolecular blade row

A row of moving blades pumps a gas so thin that its molecules meet only surfaces. The gas on both sides is Maxwellian, at one temperature T and at rest relative to the casing, and the state is steady. Molecules that strike a blade leave it diffusely. ma is the probability that a molecule entering from the inlet side finally leaves on the outlet side, and mb is the probability for the reverse passage. pa and pb are the inlet and outlet pressures, kr is the compression (outlet pressure over inlet pressure), and ar is the open area of the row. The net molecular rate from inlet to outlet is ar·(ma·pa − mb·pb)/√(2πmkT), with m the molecular mass and k the Boltzmann constant. The Ho coefficient, this net rate divided by the rate arriving from the inlet side, is ma − kr·mb. At zero net flow the compression is ma/mb.
-/

open Real

namespace CompressionAndFlowInATurbomolecular

/-- If the zero-flow compression ma/mb differs from 1, the Ho coefficient at compression kr equals its value at equal pressures, ma − mb, times (ma/mb − kr)/(ma/mb − 1). -/
theorem ho_coefficient_eq_compression_line (ma mb kr : ℝ) (hma : 0 < ma) (hmb : 0 < mb) (hkr : 0 < kr) (hne : ma / mb - 1 ≠ 0) :
    ma - kr * mb = (ma - mb) * (ma / mb - kr) / (ma / mb - 1) := by
  grind

/-- The inlet pressure of a blade row is the sum of two terms: the outlet pressure divided by the zero-flow compression ma/mb, and the net molecular rate times √(2πmkT), divided by ar·ma. -/
theorem inlet_pressure_eq_backstreaming_add_flow_term (ma mb pa pb ar : ℝ) (hma : 0 < ma) (hmb : 0 < mb) (hpa : 0 < pa) (hpb : 0 < pb)
    (har : 0 < ar) :
    pb / (ma / mb) + ar * (ma * pa - mb * pb) / (ar * ma) = pa := by
  field_simp
  ring

end CompressionAndFlowInATurbomolecular
